import Mathlib

/-!
# Exchange bias in the Meiklejohn–Bean model with finite antiferromagnetic anisotropy

A ferromagnetic film (magnetization M, thickness t_F, no in-plane anisotropy) rotates coherently in its plane. An interface coupling J per area ties it to a uniform antiferromagnet (uniaxial anisotropy constant K_AF, thickness t_AF), which does not couple to the field H applied along its easy axis. The magnetization and Néel vector make angles b and a, respectively, with this axis. The reduced field u = −μ₀·M·t_F·H/J is positive when opposing the initial magnetization; r and q both denote K_AF·t_AF/J.

The energy per area divided by J is en = u·cos(b)+r·sin²(a)−cos(b−a). Minimizing over b gives f(a) = r·sin²(a)−Dn, where Dn = √(1+u²−2u·cos(a)) is the reduced magnitude of the summed applied and exchange fields. Then df/da = sin(a)·(2r·cos(a)−u/Dn). For u>0 and 0<a<π/2, this slope has the sign of the cubic g(z) = 4r²z²(1+u²−2uz)−u², where z = cos(a).
-/

open Real

namespace ExchangeBiasInTheMeiklejohnBean

/-- With the Néel vector held at a = 0, the reduced energy equals (u − 1)·cos b. -/
theorem energy_for_rigid_antiferromagnet (b u r : ℝ) (hb : 0 < b) (hu : 0 < u) (hr : 0 < r) :
    u * cos b + r * (sin 0) ^ 2 - cos (b - 0) = (u - 1) * cos b := by
  simp
  ring

/-- For Dn ≠ 0, the bracket 2r·cos a − u/Dn in the slope df/da, multiplied by Dn·(2r·cos a·Dn + u), equals the cubic g(cos a). -/
theorem slope_bracket_times_factor_eq_cubic (a u r Dn : ℝ) (ha : 0 < a) (hu : 0 < u) (hr : 0 < r) (hne : Dn ≠ 0)
    (eDn : Dn = √(1 + u ^ 2 - 2 * u * cos a)) :
    (2 * r * cos a - u / Dn) * Dn * (2 * r * cos a * Dn + u) = 4 * r ^ 2 * (cos a) ^ 2 * (1 + u ^ 2 - 2 * u * cos a) - u ^ 2 := by
  subst eDn
  grind

/-- At z = 1/√2, which corresponds to the Néel angle π/4, the cubic equals (u − √2)² + 2(r² − 1)·[(u − 1/√2)² + 1/2]. -/
theorem cubic_at_well_edge (u r : ℝ) (hu : 0 < u) (hr : 0 < r) :
    4 * r ^ 2 * (1 / √2) ^ 2 * (1 + u ^ 2 - 2 * u * (1 / √2)) - u ^ 2 = (u - √2) ^ 2 + 2 * (r ^ 2 - 1) * ((u - 1 / √2) ^ 2 + 1 / 2) := by
  grind

/-- At z = 1, which corresponds to the Néel angle 0, the cubic factorizes as [2r − (2r + 1)u]·[2r − (2r − 1)u]. -/
theorem cubic_on_easy_axis_factorizes (u r : ℝ) (hu : 0 < u) (hr : 0 < r) :
    4 * r ^ 2 * 1 ^ 2 * (1 + u ^ 2 - 2 * u * 1) - u ^ 2 = (2 * r - (2 * r + 1) * u) * (2 * r - (2 * r - 1) * u) := by
  ring

/-- The reduced fields 2q/(2q + 1) and 2q/(2q − 1), which for q > 1 mark the start and the end of the magnetization reversal, have the mean 4q²/(4q² − 1). -/
theorem midpoint_of_reversal_end_fields (q : ℝ) (hq : 0 < q) (hne : 2 * q - 1 ≠ 0) (hne1 : 4 * q ^ 2 - 1 ≠ 0) :
    (2 * q / (2 * q + 1) + 2 * q / (2 * q - 1)) / 2 = 4 * q ^ 2 / (4 * q ^ 2 - 1) := by
  grind

/-- The reduced fields 2q/(2q − 1) and 2q/(2q + 1) differ by 4q/(4q² − 1). For q > 1 this difference is the width of the magnetization reversal. -/
theorem width_between_reversal_end_fields (q : ℝ) (hq : 0 < q) (hne : 2 * q - 1 ≠ 0) (hne1 : 4 * q ^ 2 - 1 ≠ 0) :
    2 * q / (2 * q - 1) - 2 * q / (2 * q + 1) = 4 * q / (4 * q ^ 2 - 1) := by
  grind

/-- At the reduced field u = √2, the cubic equals 4r²z²(3 − 2√2·z) − 2. -/
theorem cubic_at_field_sqrt_two (r z : ℝ) (hr : 0 < r) (hz : 0 < z) :
    4 * r ^ 2 * z ^ 2 * (1 + (√2) ^ 2 - 2 * √2 * z) - (√2) ^ 2 = 4 * r ^ 2 * z ^ 2 * (3 - 2 * √2 * z) - 2 := by
  norm_num

/-- At the reduced field u = √2, the cubic equals 2(r² − 1) minus the term 2r²(√2·z − 1)²(2√2·z + 1). -/
theorem cubic_at_field_sqrt_two_square_form (r z : ℝ) (hr : 0 < r) (hz : 0 < z) :
    4 * r ^ 2 * z ^ 2 * (1 + (√2) ^ 2 - 2 * √2 * z) - (√2) ^ 2 = 2 * (r ^ 2 - 1) - 2 * r ^ 2 * (√2 * z - 1) ^ 2 * (2 * √2 * z + 1) := by
  grind

/-- Reversing the field and rotating both the magnetization and the Néel vector by π leaves the reduced energy unchanged. -/
theorem energy_invariant_under_field_reversal_and_half_turn (a b u r en : ℝ) (ha : 0 < a) (hb : 0 < b) (hu : 0 < u) (hr : 0 < r)
    (een : en = u * cos b + r * (sin a) ^ 2 - cos (b - a)) :
    (-u) * cos (b + π) + r * (sin (a + π)) ^ 2 - cos (b + π - (a + π)) = en := by
  subst een
  norm_num

end ExchangeBiasInTheMeiklejohnBean
